import Mathlib

/-!
# Coulomb scattering: the radial velocity and the regular factor of the angle integral

Two point charges of equal sign collide elastically in non-relativistic mechanics, with the repulsion V(r) = A/r, A > 0. E > 0 is the kinetic energy of relative motion at infinite separation, b > 0 the impact parameter and r₀ the distance of closest approach. The theorems use s = b/r₀ and u = r₀/r, so u = 0 is infinite separation and u = 1 is closest approach. Since the radial velocity vanishes at closest approach, A/(E r₀) = 1 − s². The squared radial velocity, divided by the squared relative speed at infinite separation, is then 1 − (1 − s²)u − s²u². The scattering angle in the centre-of-mass frame is θ = π − 2s ∫₀¹ g(u)/√(1 − u²) du, where g(u) = √((1 + u)/(1 + s²u)) is called the regular factor of the integrand.
-/

open Real

namespace CoulombScatteringTheRadialVelocityAnd

/-- The squared radial velocity, in units of the squared relative speed at infinite separation, factorises into (1 − u)(1 + s²u). -/
theorem radial_velocity_sq_factorisation (u s : ℝ) (hu : 0 < u) (hs : 0 < s) :
    1 - (1 - s ^ 2) * u - s ^ 2 * u ^ 2 = (1 - u) * (1 + s ^ 2 * u) := by
  ring

/-- The derivative of the regular factor g with respect to u at infinite separation, u = 0, is (1 − s²)/2. -/
theorem deriv_regular_factor_at_infinite_separation (s : ℝ) (hs : 0 < s) (hne : 1 + s ^ 2 * 0 ≠ 0) :
    deriv (fun u ↦ √((1 + u) / (1 + s ^ 2 * u))) 0 = (1 - s ^ 2) / 2 := by
  have hder : HasDerivAt (fun u ↦ √((1 + u) / (1 + s ^ 2 * u))) _ 0 :=
    (((hasDerivAt_id' _).const_add 1).fun_div (((hasDerivAt_id' _).const_mul (s ^ 2)).const_add 1) (by positivity)).sqrt (by positivity)
  rw [hder.deriv]
  norm_num

end CoulombScatteringTheRadialVelocityAnd
